import Mathlib

/-!
# Input-referred noise of a feedback geophone: Kalman observer identities and the closed-loop polynomial

A geophone's proof mass has displacement x obeying x″ + gm·x′ + om0²·x = −a+ξ+u (om0: natural angular frequency; gm: damping rate; a: ground acceleration; u: feedback command). The readout is y = x+n. The random force per mass ξ and readout noise n are white and uncorrelated, with one-sided densities 2·qq and 2·rr. An observer corrects its position and velocity estimates using the readout residual with gains l1 and l2. Its error has characteristic polynomial s²+pp·s+OO in the Laplace variable s, where pp = gm+l1 and OO = om0²+gm·l1+l2. The Kalman-gain relations l2 = l1²/2 and qq = rr·(OO²−om0⁴) are premises. Input-referred noise is an output's noise density divided by its squared response to a at angular frequency om. The example controller is u = −Cy, where C = gg·(1+s·t1)/(1+s·t2), with gain gg and time constants t1, t2.
-/

open Real

namespace InputReferredNoiseOfAFeedback

/-- Under the Kalman-gain relations, the ratio qq/rr of the force-per-mass noise density to the readout noise density equals (gm·l1 + l2)² + 2·om0²·(gm·l1 + l2). -/
theorem noise_ratio_in_terms_of_observer_gains (om0 gm l1 rr l2 OO qq : ℝ) (hom0 : 0 < om0) (hgm : 0 < gm) (hl1 : 0 < l1) (hrr : 0 < rr)
    (el2 : l2 = l1 ^ 2 / 2) (eOO : OO = om0 ^ 2 + gm * l1 + l2)
    (eqq : qq = rr * (OO ^ 2 - om0 ^ 4)) :
    qq / rr = (gm * l1 + l2) ^ 2 + 2 * om0 ^ 2 * (gm * l1 + l2) := by
  subst eqq eOO el2
  field_simp
  ring

/-- When l2 = l1²/2, the square of the observer's damping coefficient pp equals gm² + 2·(OO − om0²). -/
theorem observer_damping_squared_for_kalman_gain (om0 gm l1 l2 OO pp : ℝ) (hom0 : 0 < om0) (hgm : 0 < gm) (hl1 : 0 < l1)
    (el2 : l2 = l1 ^ 2 / 2) (eOO : OO = om0 ^ 2 + gm * l1 + l2) (epp : pp = gm + l1) :
    pp ^ 2 = gm ^ 2 + 2 * (OO - om0 ^ 2) := by
  subst epp eOO el2
  ring

/-- Under the Kalman-gain relations, the expression 2·rr·[(OO − om²)² + pp²·om²] for the residual's input-referred noise equals the force-per-mass noise density 2·qq plus the readout noise density 2·rr times the mechanical factor (om0² − om²)² + gm²·om². -/
theorem observer_input_noise_eq_force_plus_readout_noise (om0 om gm l1 rr l2 OO pp qq : ℝ) (hom0 : 0 < om0) (hom : 0 < om) (hgm : 0 < gm)
    (hl1 : 0 < l1) (hrr : 0 < rr) (el2 : l2 = l1 ^ 2 / 2) (eOO : OO = om0 ^ 2 + gm * l1 + l2)
    (epp : pp = gm + l1) (eqq : qq = rr * (OO ^ 2 - om0 ^ 4)) :
    2 * rr * ((OO - om ^ 2) ^ 2 + pp ^ 2 * om ^ 2) = 2 * qq + 2 * rr * ((om0 ^ 2 - om ^ 2) ^ 2 + gm ^ 2 * om ^ 2) := by
  subst eqq epp eOO el2
  ring

/-- For real s > 0, the closed-loop characteristic polynomial (s² + gm·s + om0²)(1 + s·t2) + gg·(1 + s·t1) of the example controller expands to a cubic with coefficients t2, 1 + gm·t2, gm + om0²·t2 + gg·t1 and om0² + gg, in descending powers of s. -/
theorem closed_loop_polynomial_expansion (om0 gm s gg t1 t2 : ℝ) (hom0 : 0 < om0) (hgm : 0 < gm) (hs : 0 < s) (hgg : 0 < gg)
    (ht1 : 0 < t1) (ht2 : 0 < t2) :
    (s ^ 2 + gm * s + om0 ^ 2) * (1 + s * t2) + gg * (1 + s * t1) = t2 * s ^ 3 + (1 + gm * t2) * s ^ 2 + (gm + om0 ^ 2 * t2 + gg * t1) * s + om0 ^ 2 + gg := by
  ring

end InputReferredNoiseOfAFeedback
